import Mathlib

/-!
# Capture and emission at an oxide trap coupled to two gate levels

A gate with Fermi level E_F and temperature T exchanges electrons with an oxide trap at level E_T. A classical defect coordinate q has stiffness kap; its equilibrium position shifts from 0 to s on capture, and er = kap·s²/2 is the relaxation energy. For a gate level at energy E, y = E − E_T.

For two gate levels E₁ and E₂, u = E₁/kT, v = E₂/kT, m = E_F/kT and z = E_T/kT. The tunnelling factors w1, w2 are the same in both directions, and g1, g2 are the emission lineshapes. The capture lineshapes are taken to be g1·exp(u − z) and g2·exp(v − z). Level 1 is occupied with probability 1/(1 + exp(u − m)) and empty with probability 1/(1 + exp(m − u)); likewise level 2 with v. Each rate sums tunnelling factor × lineshape × probability (occupied for capture, empty for emission) over both levels.
-/

open Real

namespace CaptureAndEmissionAtAnOxide

/-- The energy with the electron in the gate level minus the energy with the electron in the trap equals y − er + kap·s·q, which is linear in the defect coordinate q. -/
theorem energy_gap_linear_in_defect_coordinate (q y kap s er : ℝ) (hkap : 0 < kap) (hs : 0 < s) (eer : er = kap * s ^ 2 / 2) :
    y + kap * q ^ 2 / 2 - kap * (q - s) ^ 2 / 2 = y - er + kap * s * q := by
  subst eer
  ring

/-- For two gate levels with a common Fermi level and capture-to-emission lineshape ratios exp((Eⱼ − E_T)/kT), the summed capture rate divided by the summed emission rate equals exp((E_F − E_T)/kT). This holds for any level energies and any positive tunnelling factors and emission lineshapes. -/
theorem two_level_capture_emission_ratio_eq_boltzmann_factor (u v m z w1 w2 g1 g2 : ℝ) (hw1 : 0 < w1) (hw2 : 0 < w2) (hg1 : 0 < g1) (hg2 : 0 < g2) :
    (w1 * g1 * exp (u - z) / (1 + exp (u - m)) + w2 * g2 * exp (v - z) / (1 + exp (v - m))) / (w1 * g1 / (1 + exp (m - u)) + w2 * g2 / (1 + exp (m - v))) = exp (m - z) := by
  simp only [Real.exp_add, Real.exp_sub, Real.exp_neg]
  field_simp
  ring

end CaptureAndEmissionAtAnOxide
